import Mathlib

/-!
# Constant-speed clearing front in a coated duct

Fluorine atoms flowing through a duct etch a thin, initially uniform wall film. The premises are plug flow, constant supply, first-order etching, no other fluorine loss and a quasi-steady gas.

X is distance from the inlet, Tt time since supply began, U gas speed, A cross-sectional area, Pm coated perimeter, C inlet fluorine number density, H initial film thickness, Nn film atoms per volume, and Nu fluorine atoms consumed per film atom. At fluorine density c, coated wall consumes K·c fluorine atoms per area and time.

Where film of thickness h remains, the balances are U·A·∂c/∂X = −K·Pm·c and Nu·Nn·∂h/∂Tt = −K·c. Write λ = U·A/(K·Pm) and t₀ = Nu·Nn·H/(K·C). The first stage lasts until the inlet clears at t₀; in the second, the film edge lies at x_f = λ·(Tt/t₀ − 1).
-/

open Real

namespace ConstantSpeedClearingFrontInA

/-- The first-stage fluorine density c = C·exp(−X/λ) satisfies the fluorine balance over a coated wall, U·A·∂c/∂X = −K·Pm·c. -/
theorem first_stage_density_satisfies_fluorine_balance (X U A Pm K C : ℝ) (hX : 0 < X) (hU : 0 < U) (hA : 0 < A) (hPm : 0 < Pm) (hK : 0 < K)
    (hC : 0 < C) :
    U * A * deriv (fun X ↦ C * exp ((-X) * K * Pm / (U * A))) X = (-K) * Pm * C * exp ((-X) * K * Pm / (U * A)) := by
  have hder : HasDerivAt (fun X ↦ C * exp ((-X) * K * Pm / (U * A))) _ X :=
    ((((hasDerivAt_id' _).fun_neg.mul_const K).mul_const Pm).div_const (U * A)).exp.const_mul C
  rw [hder.deriv]
  field_simp

/-- The first-stage film thickness h = H·(1 − (Tt/t₀)·exp(−X/λ)) satisfies the film balance Nu·Nn·∂h/∂Tt = −K·c with c = C·exp(−X/λ). -/
theorem first_stage_thickness_satisfies_film_balance (X Tt U A Pm K Nu Nn H C : ℝ) (hX : 0 < X) (hTt : 0 < Tt) (hU : 0 < U) (hA : 0 < A)
    (hPm : 0 < Pm) (hK : 0 < K) (hNu : 0 < Nu) (hNn : 0 < Nn) (hH : 0 < H) (hC : 0 < C) :
    Nu * Nn * deriv (fun Tt ↦ H * (1 - Tt * K * C / (Nu * Nn * H) * exp ((-X) * K * Pm / (U * A)))) Tt = (-K) * C * exp ((-X) * K * Pm / (U * A)) := by
  have hder : HasDerivAt (fun Tt ↦ H * (1 - Tt * K * C / (Nu * Nn * H) * exp ((-X) * K * Pm / (U * A)))) _ Tt :=
    ((((((hasDerivAt_id' _).mul_const K).mul_const C).div_const (Nu * Nn * H)).mul_const (exp ((-X) * K * Pm / (U * A)))).const_sub 1).const_mul H
  rw [hder.deriv]
  field_simp

/-- The second-stage fluorine density downstream of the film edge, c = C·exp(−(X − x_f)/λ), satisfies the fluorine balance U·A·∂c/∂X = −K·Pm·c. -/
theorem second_stage_density_satisfies_fluorine_balance (X Tt U A Pm K Nu Nn H C : ℝ) (hX : 0 < X) (hTt : 0 < Tt) (hU : 0 < U) (hA : 0 < A)
    (hPm : 0 < Pm) (hK : 0 < K) (hNu : 0 < Nu) (hNn : 0 < Nn) (hH : 0 < H) (hC : 0 < C) :
    U * A * deriv (fun X ↦ C * exp (Tt * K * C / (Nu * Nn * H) - 1 - X * K * Pm / (U * A))) X = (-K) * Pm * C * exp (Tt * K * C / (Nu * Nn * H) - 1 - X * K * Pm / (U * A)) := by
  have hder : HasDerivAt (fun X ↦ C * exp (Tt * K * C / (Nu * Nn * H) - 1 - X * K * Pm / (U * A))) _ X :=
    (((((hasDerivAt_id' _).mul_const K).mul_const Pm).div_const (U * A)).const_sub (Tt * K * C / (Nu * Nn * H) - 1)).exp.const_mul C
  rw [hder.deriv]
  field_simp

/-- The second-stage film thickness downstream of the moving film edge, h = H·(1 − exp(−(X − x_f)/λ)), satisfies the film balance Nu·Nn·∂h/∂Tt = −K·c with c = C·exp(−(X − x_f)/λ). -/
theorem second_stage_thickness_satisfies_film_balance (X Tt U A Pm K Nu Nn H C : ℝ) (hX : 0 < X) (hTt : 0 < Tt) (hU : 0 < U) (hA : 0 < A)
    (hPm : 0 < Pm) (hK : 0 < K) (hNu : 0 < Nu) (hNn : 0 < Nn) (hH : 0 < H) (hC : 0 < C) :
    Nu * Nn * deriv (fun Tt ↦ H * (1 - exp (Tt * K * C / (Nu * Nn * H) - 1 - X * K * Pm / (U * A)))) Tt = (-K) * C * exp (Tt * K * C / (Nu * Nn * H) - 1 - X * K * Pm / (U * A)) := by
  have hder : HasDerivAt (fun Tt ↦ H * (1 - exp (Tt * K * C / (Nu * Nn * H) - 1 - X * K * Pm / (U * A)))) _ Tt :=
    (((((((hasDerivAt_id' _).mul_const K).mul_const C).div_const (Nu * Nn * H)).sub_const 1).sub_const (X * K * Pm / (U * A))).exp.const_sub 1).const_mul H
  rw [hder.deriv]
  field_simp

/-- For the clearing time t₀·(1 + X/λ), whose derivative with respect to X is assumed nonzero, the reciprocal of that derivative, the front speed, equals U·A·C/(Nu·Nn·H·Pm). This value depends on neither the position X nor the rate constant K. -/
theorem front_speed_from_clearing_time (X U A Pm K Nu Nn H C : ℝ) (hX : 0 < X) (hU : 0 < U) (hA : 0 < A) (hPm : 0 < Pm)
    (hK : 0 < K) (hNu : 0 < Nu) (hNn : 0 < Nn) (hH : 0 < H) (hC : 0 < C)
    (hne : deriv (fun X ↦ Nu * Nn * H / (K * C) * (1 + X * K * Pm / (U * A))) X ≠ 0) :
    1 / deriv (fun X ↦ Nu * Nn * H / (K * C) * (1 + X * K * Pm / (U * A))) X = U * A * C / (Nu * Nn * H * Pm) := by
  have hder : HasDerivAt (fun X ↦ Nu * Nn * H / (K * C) * (1 + X * K * Pm / (U * A))) _ X :=
    (((((hasDerivAt_id' _).mul_const K).mul_const Pm).div_const (U * A)).const_add 1).const_mul (Nu * Nn * H / (K * C))
  rw [hder.deriv]
  field_simp

end ConstantSpeedClearingFrontInA
